import Mathlib

/-!
# Tunnel contacts and wire ends in a non-local spin valve

In a non-local spin valve, ferromagnetic injector and detector electrodes touch a non-magnetic wire through spin-conserving tunnel barriers. Transport through two spin channels is steady, linear and diffusive. Spin accumulation is half the channels' voltage difference.

A barrier has resistance Rc, polarisation p and channel conductances (1±p)/(2Rc); rb = Rc/(1−p²). Ic is the charge current from electrode into wire, and us is the wire's accumulation beneath the contact. The couplings e1, e2 are R_N/(2rb) for injector and detector, where R_N is the wire's resistivity × spin diffusion length/cross-section. An electrode has conductivity polarisation pb and spin resistance rf, its resistivity × spin diffusion length/((1−pb²) × cross-section).

In units of the wire's spin diffusion length, x is position, with the injector at 0, the detector at dd and the ends at −aa and dd+bb, where the accumulation vanishes. All parameters are taken positive.
-/

open Real

namespace TunnelContactsAndWireEndsIn

/-- When an electrode without spin accumulation lies Rc·Ic + p·us above the mean voltage of the wire beneath it, the two channel currents through the barrier add up to Ic. -/
theorem channel_currents_sum_to_charge_current (Rc Ic us p : ℝ) (hRc : 0 < Rc) (hIc : 0 < Ic) (hus : 0 < us) (hp : 0 < p) :
    (1 + p) / (2 * Rc) * (Rc * Ic + p * us - us) + (1 - p) / (2 * Rc) * (Rc * Ic + p * us + us) = Ic := by
  field_simp
  ring

/-- When an electrode without spin accumulation lies Rc·Ic + p·us above the mean voltage of the wire beneath it, the difference of the two channel currents is the injected spin current p·Ic minus the back flow (1−p²)·us/Rc. -/
theorem spin_current_through_tunnel_barrier (Rc Ic us p : ℝ) (hRc : 0 < Rc) (hIc : 0 < Ic) (hus : 0 < us) (hp : 0 < p) :
    (1 + p) / (2 * Rc) * (Rc * Ic + p * us - us) - (1 - p) / (2 * Rc) * (Rc * Ic + p * us + us) = p * Ic - (1 - p ^ 2) * us / Rc := by
  field_simp
  ring

/-- The expression 1 − 1/((1+e1)(1+e2)), which serves as a bound on the fraction of the signal lost to spin back flow, equals e1/(1+e1) + e2/((1+e1)(1+e2)). -/
theorem coupling_shortfall_bound_splits_into_two_terms (e1 e2 : ℝ) (he1 : 0 < e1) (he2 : 0 < e2) :
    1 - 1 / ((1 + e1) * (1 + e2)) = e1 / (1 + e1) + e2 / ((1 + e1) * (1 + e2)) := by
  field_simp
  ring

/-- With the accumulation y = us·rf/(rb+rf) on the electrode side of the detector barrier, the detector voltage p·(us − y) + pb·y equals us times the effective polarisation (p·rb + pb·rf)/(rb+rf). -/
theorem detector_voltage_eq_effective_polarisation_mul_accumulation (us rb rf p pb : ℝ) (hus : 0 < us) (hrb : 0 < rb) (hrf : 0 < rf) (hp : 0 < p)
    (hpb : 0 < pb) :
    p * (us - us * rf / (rb + rf)) + pb * us * rf / (rb + rf) = us * (p * rb + pb * rf) / (rb + rf) := by
  field_simp
  ring

/-- The effective polarisation (p·rb + pb·rf)/(rb+rf) of a contact minus the barrier polarisation p equals (pb − p)·rf/(rb+rf). -/
theorem effective_polarisation_shift (rb rf p pb : ℝ) (hrb : 0 < rb) (hrf : 0 < rf) (hp : 0 < p) (hpb : 0 < pb) :
    (p * rb + pb * rf) / (rb + rf) - p = (pb - p) * rf / (rb + rf) := by
  field_simp
  ring

/-- Take the accumulation profiles sinh(x+aa)/sinh(aa) to the left of the injector and sinh(dd+bb−x)/sinh(dd+bb) to its right, each normalised to 1 at the injector. There, the left slope minus the right slope equals coth(aa) + coth(dd+bb). -/
theorem finite_wire_accumulation_slope_jump_at_injector (dd aa bb : ℝ) (hdd : 0 < dd) (haa : 0 < aa) (hbb : 0 < bb) :
    deriv (fun x ↦ sinh (x + aa) / sinh aa) 0 - deriv (fun x ↦ sinh (dd + bb - x) / sinh (dd + bb)) 0 = 1 / tanh aa + 1 / tanh (dd + bb) := by
  have hder1 : HasDerivAt (fun x ↦ sinh (x + aa) / sinh aa) _ 0 :=
    ((hasDerivAt_id' _).add_const aa).sinh.div_const (sinh aa)
  have hder2 : HasDerivAt (fun x ↦ sinh (dd + bb - x) / sinh (dd + bb)) _ 0 :=
    ((hasDerivAt_id' _).const_sub (dd + bb)).sinh.div_const (sinh (dd + bb))
  rw [hder1.deriv, hder2.deriv]
  simp only [Real.sinh_eq, Real.cosh_eq, Real.tanh_eq_sinh_div_cosh]
  field_simp
  ring

end TunnelContactsAndWireEndsIn
